import Mathlib

/-!
# Band energies of the square-lattice t–t′ model and a derivative for the finite-box correction

Non-interacting electrons occupy one band of a square lattice. Keeping only nearest- and next-nearest-neighbour hopping, the energy measured from the on-site energy is −2·ta·(cos x + cos y) − 4·tb·cos x·cos y, where x and y are the wave-vector components times the lattice spacing. Here ta = t > 0 and tb = t′ are the negatives of the nearest- and next-nearest-neighbour hopping matrix elements.

In a model metal–oxygen sheet with gap Δ and metal–oxygen coupling V, the hopping at small gap and large distance ρ (in lattice spacings) is asymptotically proportional to (1 + z)·exp(−z)/ρ³, where z = Δρ/(2V) is the scaled distance. In a periodic box much smaller than the hopping range, the gap-dependent part of the on-site energy shift leads to an integral of ((1 + z)·exp(−z) − 1)/z² over z > 0.
-/

open Real

namespace BandEnergiesOfTheSquareLattice

/-- At the zone centre (x, y) = (0, 0), the t–t′ band energy measured from the on-site energy is −4t − 4t′. -/
theorem band_energy_at_zone_centre (ta tb : ℝ) (hta : 0 < ta) :
    (-2) * ta * (cos 0 + cos 0) - 4 * tb * cos 0 * cos 0 = (-4) * ta - 4 * tb := by
  simp
  ring

/-- At the midpoint of the zone edge (x, y) = (π, 0), the t–t′ band energy measured from the on-site energy is 4t′. -/
theorem band_energy_at_zone_edge_midpoint (ta tb : ℝ) (hta : 0 < ta) :
    (-2) * ta * (cos π + cos 0) - 4 * tb * cos π * cos 0 = 4 * tb := by
  norm_num

/-- At the zone corner (x, y) = (π, π), the t–t′ band energy measured from the on-site energy is 4t − 4t′. -/
theorem band_energy_at_zone_corner (ta tb : ℝ) (hta : 0 < ta) :
    (-2) * ta * (cos π + cos π) - 4 * tb * cos π * cos π = 4 * ta - 4 * tb := by
  simp
  ring

/-- For z > 0, the derivative of (1 − exp(−z))/z with respect to z is ((1 + z)·exp(−z) − 1)/z², the integrand in the finite-box shift of the on-site energy. -/
theorem antiderivative_of_finite_box_integrand (z : ℝ) (hz : 0 < z) :
    deriv (fun z ↦ (1 - exp (-z)) / z) z = ((1 + z) * exp (-z) - 1) / z ^ 2 := by
  have hder : HasDerivAt (fun z ↦ (1 - exp (-z)) / z) _ z :=
    ((hasDerivAt_id' _).fun_neg.exp.const_sub 1).fun_div (hasDerivAt_id' _) (by positivity)
  rw [hder.deriv]
  ring

end BandEnergiesOfTheSquareLattice
